import Mathlib

/-!
# Sheet current in a top-contacted transistor stack at finite drain bias

Equal n-type semiconductor sheets are stacked between a source metal and a drain metal, both contacted at the top. Vt is the drain voltage between the terminals, w the voltage across one sheet, and U the gate voltage minus the threshold voltage, measured from the source terminal. The metals have vertical resistance, and sp is the source metal's share of it, so the source end of the sheet lies at the potential sp·(Vt − w). With constant mobility and a mobile charge proportional to U minus the local channel potential, the sheet current is β·[(U − sp·(Vt − w))·w − w²/2], where β is a constant sheet factor. In terms of the scaled sheet voltage y = w/Vt, this current divided by β·U·Vt is y − (Vt/U)·f(y), with the loss function f(y) = sp·y − (sp − 1/2)·y².
-/

open Real

namespace SheetCurrentInATopContacted

/-- If source and drain metal have equal vertical resistances (sp = 1/2), the sheet current divided by β equals (U − Vt/2)·w. It is then proportional to the sheet voltage w at fixed U and Vt. -/
theorem sheet_current_linear_for_equal_metals (U w Vt : ℝ) (hU : 0 < U) (hw : 0 < w) (hVt : 0 < Vt) :
    (U - (Vt - w) / 2) * w - w ^ 2 / 2 = (U - Vt / 2) * w := by
  ring

/-- The derivative of the loss function f with respect to the scaled sheet voltage y is sp·(1 − y) + (1 − sp)·y. -/
theorem deriv_loss_function (y sp : ℝ) (hy : 0 < y) (hsp : 0 < sp) :
    deriv (fun y ↦ sp * y - (sp - 1 / 2) * y ^ 2) y = sp * (1 - y) + (1 - sp) * y := by
  have hder : HasDerivAt (fun y ↦ sp * y - (sp - 1 / 2) * y ^ 2) _ y :=
    ((hasDerivAt_id' _).const_mul sp).fun_sub (((hasDerivAt_id' _).fun_pow 2).const_mul (sp - 1 / 2))
  rw [hder.deriv]
  ring

end SheetCurrentInATopContacted
